import Mathlib

/-!
# Slope of the activation energy in a thin-film transistor with an exponential band tail

A thick n-channel transistor film has an exponential band tail of width kT_t. Only electrons above the mobility edge E_c conduct. E_a is the activation energy of the conductance, Q the electron charge per area, and β = T_t/T. Two slope formulas are taken as premises.

Near T_t, with E_a taken at fixed charge, S = −(∂E_a/∂ln Q)/(kT_t) is to leading order twice the w-derivative of w/(1−exp(−w)). Here w = (β−1)(E_c−E_F)/(kT_t), with the Fermi level E_F and E_c taken at the insulator interface.

For β > 1 and dominant tail charge, with E_a taken at fixed gate overdrive V, S_V = −(dE_a/d ln V)/(kT_t) equals 2(V/u)[1+ks·y/(1+y)²]/(1+y). Here u is the insulator voltage, y = 2kT_t/(eu) with e the elementary charge, and ks = (2β−1)[1−(π/β)cot(π/β)]/(4β).
-/

open Real

namespace SlopeOfTheActivationEnergyIn

/-- For w > 0, twice the derivative of w/(1 − exp(−w)), the leading-order expression for the slope S near T_t, equals 2[1 − (1 + w)exp(−w)]/(1 − exp(−w))². -/
theorem crossover_slope_closed_form (w : ℝ) (hw : 0 < w) (hne : 1 - exp (-w) ≠ 0) (hne1 : (1 - exp (-w)) ^ 2 ≠ 0) :
    2 * deriv (fun w ↦ w / (1 - exp (-w))) w = 2 * (1 - (1 + w) * exp (-w)) / (1 - exp (-w)) ^ 2 := by
  have hder : HasDerivAt (fun w ↦ w / (1 - exp (-w))) _ w :=
    (hasDerivAt_id' _).fun_div ((hasDerivAt_id' _).fun_neg.exp.const_sub 1) hne
  rw [hder.deriv]
  ring

/-- For ks > 0, the factor [1 + ks·y/(1 + y)²]/(1 + y) in the gate-voltage slope S_V has derivative −(1 − ks) with respect to y at y = 0, the limit of large insulator voltage. -/
theorem gate_voltage_slope_factor_first_order_coefficient (ks : ℝ) (hks : 0 < ks) (hne : (1 + 0) ^ 2 ≠ 0) :
    deriv (fun y ↦ (1 + ks * y / (1 + y) ^ 2) / (1 + y)) 0 = -(1 - ks) := by
  have hder : HasDerivAt (fun y ↦ (1 + ks * y / (1 + y) ^ 2) / (1 + y)) _ 0 :=
    ((((hasDerivAt_id' _).const_mul ks).fun_div (((hasDerivAt_id' _).const_add 1).fun_pow 2) (by positivity)).const_add 1).fun_div ((hasDerivAt_id' _).const_add 1) (by positivity)
  rw [hder.deriv]
  ring

end SlopeOfTheActivationEnergyIn
